import Mathlib

/-!
# Free and bound sodium in an oxide with chlorine sites

An oxide on silicon contains sodium in two forms: free, as mobile ions, and bound, as neutral sodium at chlorine sites. ta is the total sodium density and p the density of free sodium, both per area, so ta − p is the density of bound sodium. All sites are alike, each binds at most one sodium, and binding is in equilibrium. The mass-action constant K is the free sodium density times the density of empty sites, divided by the bound sodium density. If the density of chlorine sites equals ta, the density of empty sites is p, and K = p²/(ta − p). Derivatives are taken with respect to p at fixed ta.
-/

open Real

namespace FreeAndBoundSodiumInAn

/-- The derivative of the ratio of free to bound sodium with respect to the free density, at fixed total density, is the total density divided by the square of the bound density. -/
theorem deriv_free_to_bound_ratio_eq_total_div_bound_sq (ta p : ℝ) (hta : 0 < ta) (hp : 0 < p) (hne : ta - p ≠ 0) (hne1 : (ta - p) ^ 2 ≠ 0) :
    deriv (fun p ↦ p / (ta - p)) p = ta / (ta - p) ^ 2 := by
  have hder : HasDerivAt (fun p ↦ p / (ta - p)) _ p :=
    (hasDerivAt_id' _).fun_div ((hasDerivAt_id' _).const_sub ta) hne
  rw [hder.deriv]
  ring

/-- For equal densities of chlorine sites and total sodium, the logarithmic derivative of K with respect to the logarithm of the free sodium density is 2 plus the ratio of free to bound sodium. -/
theorem relative_sensitivity_of_mass_action_constant_for_sites_eq_sodium (ta p : ℝ) (hta : 0 < ta) (hp : 0 < p) (hne : ta - p ≠ 0) :
    deriv (fun p ↦ p ^ 2 / (ta - p)) p * (ta - p) / p = 2 + p / (ta - p) := by
  have hder : HasDerivAt (fun p ↦ p ^ 2 / (ta - p)) _ p :=
    ((hasDerivAt_id' _).fun_pow 2).fun_div ((hasDerivAt_id' _).const_sub ta) hne
  rw [hder.deriv]
  field_simp
  ring

end FreeAndBoundSodiumInAn
